import Mathlib

/-!
# Electrorotation of a sphere in oil: dispersion step and Kramers–Kronig integrand

A neutral, homogeneous, isotropic sphere without surface conduction lies in oil under a rotating, quasi-static electric field. The relative permittivities ep (sphere) and em (oil) and the conductivities sp (sphere) and sm (oil) do not depend on frequency. The induced dipole is proportional to the complex factor K, which tends to (ep − em)/(ep + 2·em) at high frequency and to (sp − sm)/(sp + 2·sm) at low frequency. Ds is the step of K, the high-frequency limit minus the low-frequency one, in closed form.

With the relaxation time τ = ε₀(ep + 2·em)/(sp + 2·sm), Im K at angular frequency ω is Ds·ωτ/(1 + ω²τ²). In the Kramers–Kronig integral for Re K, x is τ times the angular frequency at which Re K is sought, and y is τ times the angular frequency integrated over.
-/

open Real

namespace ElectrorotationOfASphereInOil

/-- The high-frequency limit of K minus its low-frequency limit equals 3(ep·sm − em·sp)/((ep + 2·em)(sp + 2·sm)). -/
theorem dispersion_step_eq_closed_form (ep em sp sm Ds : ℝ) (hep : 0 < ep) (hem : 0 < em) (hsp : 0 < sp) (hsm : 0 < sm)
    (eDs : Ds = 3 * (ep * sm - em * sp) / ((ep + 2 * em) * (sp + 2 * sm))) :
    (ep - em) / (ep + 2 * em) - (sp - sm) / (sp + 2 * sm) = Ds := by
  subst eDs
  field_simp
  ring

/-- When the numerator y²/(1 + y²) of the Kramers–Kronig integrand is reduced by its value at y = x, its quotient by y² − x² equals 1/((1 + x²)(1 + y²)) for positive x ≠ y. -/
theorem subtracted_kramers_kronig_integrand (x y : ℝ) (hx : 0 < x) (hy : 0 < y) (hne : y ^ 2 - x ^ 2 ≠ 0) :
    (y ^ 2 / (1 + y ^ 2) - x ^ 2 / (1 + x ^ 2)) / (y ^ 2 - x ^ 2) = 1 / ((1 + x ^ 2) * (1 + y ^ 2)) := by
  field_simp
  ring

end ElectrorotationOfASphereInOil
